import Mathlib

/-!
# Base transport and space-charge layer width in a saturated IGBT

In the drift region of an insulated-gate bipolar transistor, a space-charge layer borders a neutral base. The base is in high injection (equal hole and electron densities p = n), the Einstein relation holds, and p is zero at the layer edge. un and up are the electron and hole mobilities, Vt is the thermal voltage, gr = dp/dx, Jt is the total current density divided by the elementary charge q, and pE is p times the electric field. y is the length of the neutral base and L the ambipolar diffusion length. The layer has uniform net charge and borders a heavily doped body. Nn is its net positive charge density divided by q, Vv the voltage across it, wid its width, and kk = q/ε with permittivity ε.
-/

open Real

namespace BaseTransportAndSpaceChargeLayer

/-- For a positive density gradient and the given pE, the hole current density divided by q equals the share up/(un + up) of Jt minus an ambipolar diffusion term. The ambipolar diffusion coefficient in that term is 2·un·up·Vt/(un + up). -/
theorem hole_flux_eq_mobility_share_sub_ambipolar_diffusion (un up Vt gr Jt pE : ℝ) (hun : 0 < un) (hup : 0 < up) (hVt : 0 < Vt) (hgr : 0 < gr)
    (hJt : 0 < Jt) (epE : pE = (Jt - (un - up) * Vt * gr) / (un + up)) :
    up * pE - up * Vt * gr = up * Jt / (un + up) - 2 * un * up * Vt * gr / (un + up) := by
  subst epE
  field_simp
  ring

/-- The fraction of the diffusive hole current that crosses the neutral base, sech(y/L), has the derivative −sech(y/L)·tanh(y/L)/L with respect to the base length y. -/
theorem deriv_base_transport_fraction_wrt_base_length (y L : ℝ) (hy : 0 < y) (hL : 0 < L) :
    deriv (fun y ↦ 1 / cosh (y / L)) y = (-tanh (y / L)) / (L * cosh (y / L)) := by
  have hder : HasDerivAt (fun y ↦ 1 / cosh (y / L)) _ y :=
    (hasDerivAt_const _ 1).fun_div ((hasDerivAt_id' _).div_const L).cosh (by positivity)
  rw [hder.deriv]
  simp only [Real.sinh_eq, Real.cosh_eq, Real.tanh_eq_sinh_div_cosh]
  field_simp
  ring

/-- At fixed Nn, the derivative of the layer width √(2·Vv/(kk·Nn)) with respect to the voltage Vv is 1/(kk·Nn·wid). -/
theorem deriv_layer_width_wrt_voltage (Nn Vv kk wid : ℝ) (hNn : 0 < Nn) (hVv : 0 < Vv) (hkk : 0 < kk)
    (ewid : wid = √(2 * Vv / (kk * Nn))) :
    deriv (fun Vv ↦ √(2 * Vv / (kk * Nn))) Vv = 1 / (kk * Nn * wid) := by
  subst ewid
  have hder : HasDerivAt (fun Vv ↦ √(2 * Vv / (kk * Nn))) _ Vv :=
    (((hasDerivAt_id' _).const_mul 2).div_const (kk * Nn)).sqrt (by positivity)
  rw [hder.deriv]
  ring

/-- At fixed voltage, the derivative of the layer width with respect to Nn, the net positive charge density divided by q, is −wid/(2·Nn). -/
theorem deriv_layer_width_wrt_net_number_density (Nn Vv kk wid : ℝ) (hNn : 0 < Nn) (hVv : 0 < Vv) (hkk : 0 < kk)
    (ewid : wid = √(2 * Vv / (kk * Nn))) :
    deriv (fun Nn ↦ √(2 * Vv / (kk * Nn))) Nn = (-wid) / (2 * Nn) := by
  subst ewid
  have hder : HasDerivAt (fun Nn ↦ √(2 * Vv / (kk * Nn))) _ Nn :=
    ((hasDerivAt_const _ (2 * Vv)).fun_div ((hasDerivAt_id' _).const_mul kk) (by positivity)).sqrt (by positivity)
  rw [hder.deriv]
  grind

end BaseTransportAndSpaceChargeLayer
